import Mathlib

/-!
# Steady glide and partial mobilities of a dissociated 60° dislocation

A 60° dislocation in an isotropic elastic crystal is split into a 30° partial (1) at x₁ and a 90° partial (2) at x₂<x₁. They bound a stacking fault of width xx = x₁−x₂ and energy per area gg. The partials repel with force per length kk/xx and feel applied forces per length fa and fb along +x. Their velocities are assumed to be m1·(fa+kk/xx−gg) and m2·(fb−kk/xx+gg), with constant positive mobilities m1 and m2. The Burgers vectors b₁ and b₂ each have length bb; ts and te are the applied shear stresses along b₁+b₂ and b₁−b₂, so fa = bb·(√3·ts+te)/2 and fb = bb·(√3·ts−te)/2. Define the effective fault energy Γ = gg−(m1·fa−m2·fb)/(m1+m2), the series mobility M = m1·m2/(m1+m2) and the mobility asymmetry al = (m2−m1)/(m1+m2). In the two derivative theorems, m1 stands for M instead, and al is the independent variable.
-/

open Real

namespace SteadyGlideAndPartialMobilitiesOf

/-- The velocity of partial 1 minus that of partial 2, which is the rate of change of the fault width, equals (m1+m2)·(kk/xx−Γ). -/
theorem velocity_difference_of_partials (m1 m2 kk gg xx fa fb : ℝ) (hm1 : 0 < m1) (hm2 : 0 < m2) (hkk : 0 < kk) (hgg : 0 < gg)
    (hxx : 0 < xx) :
    m1 * (fa + kk / xx - gg) - m2 * (fb - kk / xx + gg) = (m1 + m2) * (kk / xx - (gg - (m1 * fa - m2 * fb) / (m1 + m2))) := by
  field_simp
  ring

/-- For Γ ≠ 0, setting the width to kk/Γ makes the velocity of the 30° partial equal to M·(fa+fb), the series mobility times the total applied force per length. -/
theorem first_partial_velocity_at_steady_width (m1 m2 kk gg fa fb : ℝ) (hm1 : 0 < m1) (hm2 : 0 < m2) (hkk : 0 < kk) (hgg : 0 < gg)
    (hne : kk / (gg - (m1 * fa - m2 * fb) / (m1 + m2)) ≠ 0)
    (hne1 : gg - (m1 * fa - m2 * fb) / (m1 + m2) ≠ 0) :
    m1 * (fa + kk / (kk / (gg - (m1 * fa - m2 * fb) / (m1 + m2))) - gg) = m1 * m2 * (fa + fb) / (m1 + m2) := by
  field_simp
  ring

/-- For Γ ≠ 0, setting the width to kk/Γ makes the velocity of the 90° partial equal to the same value M·(fa+fb). -/
theorem second_partial_velocity_at_steady_width (m1 m2 kk gg fa fb : ℝ) (hm1 : 0 < m1) (hm2 : 0 < m2) (hkk : 0 < kk) (hgg : 0 < gg)
    (hne : kk / (gg - (m1 * fa - m2 * fb) / (m1 + m2)) ≠ 0)
    (hne1 : gg - (m1 * fa - m2 * fb) / (m1 + m2) ≠ 0) :
    m2 * (fb - kk / (kk / (gg - (m1 * fa - m2 * fb) / (m1 + m2))) + gg) = m1 * m2 * (fa + fb) / (m1 + m2) := by
  field_simp
  ring

/-- With the applied forces written in terms of the shear stresses, the effective fault energy Γ equals gg + (√3/2)·al·bb·ts − bb·te/2. -/
theorem effective_fault_energy_in_terms_of_stresses (m1 m2 gg bb ts te : ℝ) (hm1 : 0 < m1) (hm2 : 0 < m2) (hgg : 0 < gg) (hbb : 0 < bb) :
    gg - (m1 * bb * (√3 * ts + te) / 2 - m2 * bb * (√3 * ts - te) / 2) / (m1 + m2) = gg + √3 / 2 * bb * ts * (m2 - m1) / (m1 + m2) - bb * te / 2 := by
  field_simp
  ring

/-- The mobility of the 30° partial equals 2M/(1+al). -/
theorem first_mobility_from_series_mobility_and_asymmetry (m1 m2 : ℝ) (hm1 : 0 < m1) (hm2 : 0 < m2) (hne : 1 + (m2 - m1) / (m1 + m2) ≠ 0) :
    2 * (m1 * m2 / (m1 + m2)) / (1 + (m2 - m1) / (m1 + m2)) = m1 := by
  grind

/-- The mobility of the 90° partial equals 2M/(1−al). -/
theorem second_mobility_from_series_mobility_and_asymmetry (m1 m2 : ℝ) (hm1 : 0 < m1) (hm2 : 0 < m2) (hne : 1 - (m2 - m1) / (m1 + m2) ≠ 0) :
    2 * (m1 * m2 / (m1 + m2)) / (1 - (m2 - m1) / (m1 + m2)) = m2 := by
  grind

/-- At fixed series mobility M (here written m1) and for al > 0, the logarithmic derivative of the 30° partial's mobility 2M/(1+al) with respect to al is −1/(1+al). -/
theorem log_derivative_of_first_mobility_in_asymmetry (m1 al : ℝ) (hm1 : 0 < m1) (hal : 0 < al) :
    deriv (fun al ↦ log (2 * m1 / (1 + al))) al = (-1) / (1 + al) := by
  have hder : HasDerivAt (fun al ↦ log (2 * m1 / (1 + al))) _ al :=
    ((hasDerivAt_const _ (2 * m1)).fun_div ((hasDerivAt_id' _).const_add 1) (by positivity)).log (by positivity)
  rw [hder.deriv]
  field_simp
  ring

/-- At fixed series mobility M (here written m1) and for al > 0 with al ≠ 1, the logarithmic derivative with respect to al of 2M/(1−al), the expression for the 90° partial's mobility, is 1/(1−al). -/
theorem log_derivative_of_second_mobility_in_asymmetry (m1 al : ℝ) (hm1 : 0 < m1) (hal : 0 < al) (hne : 1 - al ≠ 0) :
    deriv (fun al ↦ log (2 * m1 / (1 - al))) al = 1 / (1 - al) := by
  have hder : HasDerivAt (fun al ↦ log (2 * m1 / (1 - al))) _ al :=
    ((hasDerivAt_const _ (2 * m1)).fun_div ((hasDerivAt_id' _).const_sub 1) hne).log (by positivity)
  rw [hder.deriv]
  field_simp
  ring

end SteadyGlideAndPartialMobilitiesOf
